import Mathlib

/-!
# Zero-point energy in smooth sums of vibrational states

A molecule has p independent harmonic vibrations with quanta εⱼ = hνⱼ. Here u is the energy above the ground level, z = ½Σεⱼ the zero-point energy and v = Σεⱼ², so 2z/p is the mean quantum and v/p the mean squared quantum. All four symbols are treated as positive reals.

The following formulas are taken as given. The Marcus–Rice sum of states is (u + z)^p/(p!·Πεⱼ); counting the zero-point energy twice replaces u + z by u + 2z. The density of states is the derivative of the sum of states with respect to u. The Whitten–Rabinovitch form replaces u + z by u + (1 − bw)z. For p ≥ 2, matching it at high energy to the first correction to the Marcus–Rice sum gives bw = (p − 1)v/(24z(u + z)).
-/

open Real

namespace ZeroPointEnergyInSmoothSums

/-- The expression (p − 1)v/(24z(u + z)) for the Whitten–Rabinovitch product bw factors into b = ((p − 1)/p)·(v/p)/(2z/p)², which contains the mean squared quantum over the squared mean quantum, and w = 1/(6(1 + u/z)). -/
theorem whitten_rabinovitch_product_factorization (u v z p : ℝ) (hu : 0 < u) (hv : 0 < v) (hz : 0 < z) (hp : 0 < p) :
    (p - 1) * v / (24 * z * (u + z)) = (p - 1) / p * (v / p) / (2 * z / p) ^ 2 / (6 * (1 + u / z)) := by
  field_simp
  ring

/-- For four modes, the derivative of (u + 2z)⁴ with respect to u, divided by that of (u + z)⁴ (assumed nonzero), equals (1 + z/(u + z))³. This is the ratio of the leading density of states with the zero-point energy counted twice to the Marcus–Rice density, with the common constant factor cancelled. -/
theorem four_mode_density_ratio_with_zero_point_energy_counted_twice (u z : ℝ) (hu : 0 < u) (hz : 0 < z) (hne : deriv (fun u ↦ (u + z) ^ 4) u ≠ 0) :
    deriv (fun u ↦ (u + 2 * z) ^ 4) u / deriv (fun u ↦ (u + z) ^ 4) u = (1 + z / (u + z)) ^ 3 := by
  have hder1 : HasDerivAt (fun u ↦ (u + 2 * z) ^ 4) _ u :=
    ((hasDerivAt_id' _).add_const (2 * z)).fun_pow 4
  have hder2 : HasDerivAt (fun u ↦ (u + z) ^ 4) _ u :=
    ((hasDerivAt_id' _).add_const z).fun_pow 4
  rw [hder1.deriv, hder2.deriv]
  field_simp
  ring

end ZeroPointEnergyInSmoothSums
